import Mathlib

/-!
# Oxygen vacancies and coordination in HfO₂ and ZrO₂ with trivalent dopants

In HfO₂ or ZrO₂, trivalent dopant ions M³⁺ replace some of the tetravalent host cations. Every cation site is occupied, there are two anion sites per cation site, and each anion site holds one O²⁻ ion or is vacant. The film is neutral, and oxygen vacancies alone compensate the dopant charge. The symbol y is the mole fraction of M₂O₃ in a mixture of M₂O₃ and host oxide formula units, combined without gain or loss of oxygen. The symbol x is the dopant's fraction of all cations, equal to 2y/(1 + y). Charge neutrality gives x/2 vacancies per cation, so that a fraction x/4 of the anion sites is vacant. For the coordination number, the phase is cubic fluorite, where each anion site has four nearest cation sites.
-/

open Real

namespace OxygenVacanciesAndCoordinationInHfo

/-- In a mixture of 1 − y formula units of host oxide and y of M₂O₃, one minus the ratio of oxygen ions to anion sites is y/(2(1 + y)). This is the vacant fraction of the anion sites. -/
theorem vacant_fraction_from_oxide_mixture (y : ℝ) (hy : 0 < y) (hne : 2 * (1 - y + 2 * y) ≠ 0) :
    1 - (2 * (1 - y) + 3 * y) / (2 * (1 - y + 2 * y)) = y / (2 * (1 + y)) := by
  grind

/-- The vacant fraction x/4 from charge neutrality, with x = 2y/(1 + y), equals the value y/(2(1 + y)) from counting ions and sites in the oxide mixture. -/
theorem vacant_fraction_from_neutrality_eq_site_count (y : ℝ) (hy : 0 < y) :
    2 * y / (1 + y) / 4 = y / (2 * (1 + y)) := by
  field_simp
  ring

/-- With 2 − x/2 oxygen ions per cation and four nearest cations around each oxygen ion, a cation has on average 8 − 2x nearest oxygen neighbours. -/
theorem mean_oxygen_coordination_of_cations (x : ℝ) (hx : 0 < x) :
    4 * (2 - x / 2) = 8 - 2 * x := by
  ring

end OxygenVacanciesAndCoordinationInHfo
